import Mathlib

/-!
# Stationary density and effective potential of a perpendicular macrospin under spin torque

A single macrospin with uniaxial perpendicular anisotropy is subject to thermal noise and a damping-like spin torque of constant efficiency. The noise is taken as isotropic diffusion on the sphere, with a strength that does not depend on the current and gives Boltzmann equilibrium at zero current. The axially symmetric density with zero polar probability flux is then proportional to w = exp(Dl·(x − q)²), and −ln w is, up to a constant, the effective potential in units of kT.

Here th is the polar angle of the magnetisation from the easy axis, and x = cos th. The symbol q is the current divided by the zero-temperature instability current of the state th = 0, positive when it destabilises that state. Dl = KV/(kT), with anisotropy energy density K (demagnetising contribution included), volume V and temperature T.
-/

open Real

namespace StationaryDensityAndEffectivePotentialOf

/-- The derivative of the unnormalised zero-flux density exp(Dl·(x − q)²) with respect to x = cos th is 2·Dl·(x − q) times the density itself. -/
theorem deriv_zero_flux_density (q Dl x w : ℝ) (hq : 0 < q) (hDl : 0 < Dl) (ew : w = exp (Dl * (x - q) ^ 2)) :
    deriv (fun x ↦ exp (Dl * (x - q) ^ 2)) x = 2 * Dl * (x - q) * w := by
  subst ew
  have hder : HasDerivAt (fun x ↦ exp (Dl * (x - q) ^ 2)) _ x :=
    ((((hasDerivAt_id' _).sub_const q).fun_pow 2).const_mul Dl).exp
  rw [hder.deriv]
  ring

/-- The derivative of the effective potential Dl·(sin² th + 2q·cos th), in units of kT, with respect to the polar angle th is 2·Dl·sin th·(cos th − q). -/
theorem deriv_effective_potential_polar_angle (th q Dl : ℝ) (hth : 0 < th) (hq : 0 < q) (hDl : 0 < Dl) :
    deriv (fun th ↦ Dl * ((sin th) ^ 2 + 2 * q * cos th)) th = 2 * Dl * sin th * (cos th - q) := by
  have hder : HasDerivAt (fun th ↦ Dl * ((sin th) ^ 2 + 2 * q * cos th)) _ th :=
    (((hasDerivAt_id' _).sin.fun_pow 2).fun_add ((hasDerivAt_id' _).cos.const_mul (2 * q))).const_mul Dl
  rw [hder.deriv]
  ring

end StationaryDensityAndEffectivePotentialOf
